import Mathlib

/-!
# Seebeck coefficient of a conductor with a parabolic band

Carriers in an isotropic conductor have energy En, measured from the band edge into the band. Along the position xx, the chemical potential is a1 + b1·xx and the thermal energy kB·T is c1 + d1·xx; the local occupation is the Fermi function. The band is a single spherical parabolic valley with effective mass m1, hb is the reduced Planck constant, and NE is the number of states per volume below En, spin included. For a degenerate conductor with an energy-independent mean free path and fixed carrier density, s1 is e·|S₀|/kB, where S₀ is the Seebeck coefficient to leading order in temperature. The reduced temperature t = kB·T/E_F, with E_F the chemical potential at zero temperature, is then 3·s1/π², and the first relative correction to S₀ is taken as π²t²/12.
-/

open Real

namespace SeebeckCoefficientOfAConductorWith

/-- For linear profiles of chemical potential and temperature, the position derivative of the Fermi function at fixed energy is its negative energy derivative times a sum of two terms. One is the gradient of the chemical potential, the other is (E − μ)/(kB·T) times the gradient of kB·T. -/
theorem fermi_function_position_derivative (En xx a1 b1 c1 d1 : ℝ) (hEn : 0 < En) (hxx : 0 < xx) (ha1 : 0 < a1) (hb1 : 0 < b1)
    (hc1 : 0 < c1) (hd1 : 0 < d1) :
    deriv (fun xx ↦ 1 / (exp ((En - a1 - b1 * xx) / (c1 + d1 * xx)) + 1)) xx = (-deriv (fun En ↦ 1 / (exp ((En - a1 - b1 * xx) / (c1 + d1 * xx)) + 1)) En) * (b1 + (En - a1 - b1 * xx) / (c1 + d1 * xx) * d1) := by
  have hder1 : HasDerivAt (fun xx ↦ 1 / (exp ((En - a1 - b1 * xx) / (c1 + d1 * xx)) + 1)) _ xx :=
    (hasDerivAt_const _ 1).fun_div (((((hasDerivAt_id' _).const_mul b1).const_sub (En - a1)).fun_div (((hasDerivAt_id' _).const_mul d1).const_add c1) (by positivity)).exp.add_const 1) (by positivity)
  have hder2 : HasDerivAt (fun En ↦ 1 / (exp ((En - a1 - b1 * xx) / (c1 + d1 * xx)) + 1)) _ En :=
    (hasDerivAt_const _ 1).fun_div (((((hasDerivAt_id' _).sub_const a1).sub_const (b1 * xx)).div_const (c1 + d1 * xx)).exp.add_const 1) (by positivity)
  rw [hder1.deriv, hder2.deriv]
  field_simp
  ring

/-- In a parabolic band, the mean square velocity along one axis, 2E/(3m*), times the density of states equals the number of states per volume below that energy divided by the effective mass. -/
theorem mean_square_velocity_mul_density_of_states (En m1 hb NE : ℝ) (hEn : 0 < En) (hm1 : 0 < m1) (hhb : 0 < hb)
    (eNE : NE = (√(2 * m1 * En) / hb) ^ 3 / (3 * π ^ 2)) :
    2 * En / (3 * m1) * deriv (fun En ↦ (√(2 * m1 * En) / hb) ^ 3 / (3 * π ^ 2)) En = NE / m1 := by
  subst eNE
  have hder : HasDerivAt (fun En ↦ (√(2 * m1 * En) / hb) ^ 3 / (3 * π ^ 2)) _ En :=
    (((((hasDerivAt_id' _).const_mul (2 * m1)).sqrt (by positivity)).div_const hb).fun_pow 3).div_const (3 * π ^ 2)
  rw [hder.deriv]
  grind

/-- With the reduced temperature expressed through the leading Seebeck coefficient, the relative correction π²t²/12 equals 3/(4π²) times the square of e·|S₀|/kB. -/
theorem seebeck_correction_from_leading_seebeck (s1 : ℝ) (hs1 : 0 < s1) :
    π ^ 2 / 12 * (3 * s1 / π ^ 2) ^ 2 = 3 * s1 ^ 2 / (4 * π ^ 2) := by
  field_simp
  ring

end SeebeckCoefficientOfAConductorWith
